import Mathlib

/-!
# Gas-ballast limit for pumping condensable vapour

A pump takes in pure vapour, adds ballast air, compresses the ideal, well-mixed gas isothermally without leaks and expels it completely.

sS is the volume rate of vapour intake and sB the cycle-averaged volume rate of ballast air, both referred to one temperature. s0 is the ballast air's total pressure, sa the vapour's partial pressure in it, se the total pressure opening the exhaust valve, and ss the saturation pressure at pump temperature.

At inlet pressure p, without condensation, the vapour throughput (pressure times volume rate) is sS·p + sB·sa and the total throughput is sS·p + sB·s0. Their ratio times se is the vapour's partial pressure at the exhaust.

The gas-ballast limit, taken as given, is lim = (sB/sS)·(s0·ss − sa·se)/(se − ss). When positive, with ss < se, it is the largest inlet pressure without condensation.
-/

open Real

namespace GasBallastLimitForPumpingCondensable

/-- At inlet pressure lim, with se ≠ ss, the vapour throughput from inlet and ballast together equals sB·ss·(s0 − sa)/(se − ss). -/
theorem vapour_throughput_at_limit (sS sB s0 sa ss se lim : ℝ) (hsS : 0 < sS) (hsB : 0 < sB) (hs0 : 0 < s0) (hsa : 0 < sa)
    (hss : 0 < ss) (hse : 0 < se) (hne : se - ss ≠ 0)
    (elim : lim = sB / sS * (s0 * ss - sa * se) / (se - ss)) :
    sS * lim + sB * sa = sB * ss * (s0 - sa) / (se - ss) := by
  subst elim
  field_simp
  ring

/-- At inlet pressure lim, with se ≠ ss, the total throughput of inlet vapour and ballast air equals sB·se·(s0 − sa)/(se − ss). -/
theorem total_throughput_at_limit (sS sB s0 sa ss se lim : ℝ) (hsS : 0 < sS) (hsB : 0 < sB) (hs0 : 0 < s0) (hsa : 0 < sa)
    (hss : 0 < ss) (hse : 0 < se) (hne : se - ss ≠ 0)
    (elim : lim = sB / sS * (s0 * ss - sa * se) / (se - ss)) :
    sS * lim + sB * s0 = sB * se * (s0 - sa) / (se - ss) := by
  subst elim
  field_simp
  ring

/-- At inlet pressure lim, the vapour's partial pressure at the exhaust equals the saturation pressure ss, provided se ≠ ss and the total throughput is nonzero. -/
theorem exhaust_vapour_pressure_at_limit_eq_saturation (sS sB s0 sa ss se lim : ℝ) (hsS : 0 < sS) (hsB : 0 < sB) (hs0 : 0 < s0) (hsa : 0 < sa)
    (hss : 0 < ss) (hse : 0 < se) (hne : se - ss ≠ 0) (hne1 : sS * lim + sB * s0 ≠ 0)
    (elim : lim = sB / sS * (s0 * ss - sa * se) / (se - ss)) :
    se * (sS * lim + sB * sa) / (sS * lim + sB * s0) = ss := by
  subst elim
  grind

/-- With sS, sB, s0, sa and se held fixed and se ≠ ss, the derivative of the gas-ballast limit with respect to the saturation pressure ss is (sB/sS)·se·(s0 − sa)/(se − ss)². -/
theorem deriv_limit_wrt_saturation_pressure (sS sB s0 sa ss se : ℝ) (hsS : 0 < sS) (hsB : 0 < sB) (hs0 : 0 < s0) (hsa : 0 < sa)
    (hss : 0 < ss) (hse : 0 < se) (hne : se - ss ≠ 0) (hne1 : (se - ss) ^ 2 ≠ 0) :
    deriv (fun ss ↦ sB / sS * (s0 * ss - sa * se) / (se - ss)) ss = sB / sS * se * (s0 - sa) / (se - ss) ^ 2 := by
  have hder : HasDerivAt (fun ss ↦ sB / sS * (s0 * ss - sa * se) / (se - ss)) _ ss :=
    ((((hasDerivAt_id' _).const_mul s0).sub_const (sa * se)).const_mul (sB / sS)).fun_div ((hasDerivAt_id' _).const_sub se) hne
  rw [hder.deriv]
  ring

end GasBallastLimitForPumpingCondensable
